import Mathlib

/-!
# Silicon interstitials crossing a carbon-rich layer: entrance exposure and trap filling

Silicon self-interstitials (density c) diffuse through a layer of thickness d toward a perfect sink. Carbon traps (total density N, empty density n) each capture one interstitial irreversibly, with radius r and rate constant k, so ∂n/∂t = −knc. The exposure is u = k∫c dt.

The first theorem concerns the approximation n = N, which requires small doses. There y is the distance from the sink in units of L = 1/√(4πrN), u is proportional to sinh y, and du/dy is the net dose passing y in units of NL. The entrance lies at y = a = d/L.

In the second theorem, t is dimensionless time and the capture rate per empty trap at a fixed depth is taken, as an example, to be kc = a·exp(−t). Here a is the total exposure, and exp(−a(1 − exp(−t))) represents the empty fraction n/N.
-/

open Real

namespace SiliconInterstitialsCrossingACarbonRich

/-- For the exposure profile sinh y of traps that never fill, the ratio of the profile to its slope at the entrance y = a > 0 is tanh a, given that this slope is nonzero. -/
theorem unfilled_trap_entrance_exposure_over_dose_eq_tanh (a : ℝ) (ha : 0 < a) (hne : deriv (fun y ↦ sinh y) a ≠ 0) :
    sinh a / deriv (fun y ↦ sinh y) a = tanh a := by
  have hder : HasDerivAt (fun y ↦ sinh y) _ a :=
    (hasDerivAt_id' _).sinh
  rw [hder.deriv]
  rw [Real.tanh_eq_sinh_div_cosh]
  field_simp

/-- For a > 0 and t > 0, the time derivative of the empty-trap fraction exp(−a(1 − exp(−t))) equals minus the capture rate a·exp(−t) times that fraction. -/
theorem empty_fraction_obeys_capture_law_for_exponential_pulse (t a : ℝ) (ht : 0 < t) (ha : 0 < a) :
    deriv (fun t ↦ exp ((-a) * (1 - exp (-t)))) t = (-a) * exp (-t) * exp ((-a) * (1 - exp (-t))) := by
  have hder : HasDerivAt (fun t ↦ exp ((-a) * (1 - exp (-t)))) _ t :=
    (((hasDerivAt_id' _).fun_neg.exp.const_sub 1).const_mul (-a)).exp
  rw [hder.deriv]
  ring

end SiliconInterstitialsCrossingACarbonRich
